import Mathlib

/-!
# Edge corrections for a wide floating liquid lens

An oil lens of contact radius R floats with small slopes on deep water of higher density, under air. L = √(γ_r/(ρ̃g)), with γ_r = γ_oγ_ow/(γ_o + γ_ow) from the oil–air and oil–water tensions and ρ̃ = ρ_o(ρ_w − ρ_o)/ρ_w from the densities of oil and water. The limiting thickness for R → ∞ is e.

w is 1 − ρ_o/ρ_w. u and v are L divided by the capillary lengths √(γ_o/(ρ_og)) of the oil–air surface and √(γ_ow/((ρ_w − ρ_o)g)) of the oil–water surface. sinf is the height of the contact line above the distant water level, divided by e, for R → ∞. Its formula, which comes from the vertical force balance at the contact line, is a premise.
-/

open Real

namespace EdgeCorrectionsForAWideFloating

/-- The cross-sectional area missing at the edge of a wide lens, compared with a flat layer reaching to the contact line, is (1 + w/u + (1 − w)/v)/(1 + wu + (1 − w)v) in units of eL. It is the sum of a part above and a part below the height of the contact line. -/
theorem wide_lens_edge_area_deficit (u v w sinf : ℝ) (hu : 0 < u) (hv : 0 < v) (hw : 0 < w)
    (hne : 1 + w * u + (1 - w) * v ≠ 0)
    (esinf : sinf = w * (1 - w) * (v - u) / (1 + w * u + (1 - w) * v)) :
    (w - sinf) / u + (1 - w + sinf) / v = (1 + w / u + (1 - w) / v) / (1 + w * u + (1 - w) * v) := by
  subst esinf
  field_simp
  ring

/-- For a wide lens with thickness E in the middle, (e/E)² is 1 minus a coefficient times L/R to first order, and this coefficient is a sum of one term each from the oil–air, oil–water and outer water surfaces. The sum equals (1 + w/u + (1 − w)/v)/(1 + wu + (1 − w)v). -/
theorem wide_lens_thickness_correction (u v w sinf : ℝ) (hu : 0 < u) (hv : 0 < v) (hw : 0 < w)
    (hne : 1 + w * u + (1 - w) * v ≠ 0) (hne1 : (1 - w) * v ≠ 0)
    (hne2 : w * (1 - w) * u * v ≠ 0)
    (esinf : sinf = w * (1 - w) * (v - u) / (1 + w * u + (1 - w) * v)) :
    (w - sinf) ^ 2 / (w * u) + (1 - w + sinf) ^ 2 / ((1 - w) * v) + sinf ^ 2 / (w * (1 - w) * u * v) = (1 + w / u + (1 - w) / v) / (1 + w * u + (1 - w) * v) := by
  subst esinf
  field_simp
  ring

end EdgeCorrectionsForAWideFloating
